import Mathlib

/-!
# Frequency variance and Lorentzian half maximum for a noisy nonlinear oscillator

An oscillator's relative amplitude deviation a and phase φ, counted from the mean rotation, are taken to obey da/dt = −2G·a + √d·ξ₁ and dφ/dt = 2vG·a + √d·ξ₂, where ξ₁ and ξ₂ are independent Gaussian white noises of unit strength. Here G is half the amplitude relaxation rate, d is the noise intensity, and v is the dimensionless nonlinear frequency shift. Fluctuations are assumed stationary and small (d ≪ G). The amplitude deviation then has variance d/(4G), which is taken as given, and it shifts the angular frequency by 2vG·a.

The spectral line is the spectrum of exp(iφ). If the variance of the phase increment over a lag t is k·t, with slope k, the line is the Lorentzian k/(Ω² + k²/4), also taken as given. Ω is the angular frequency offset from the line centre.
-/

open Real

namespace FrequencyVarianceAndLorentzianHalfMaximum

/-- For positive G, d and v, the squared amplitude-to-frequency coupling (2vG)² times the amplitude variance d/(4G) equals v²dG. This is the variance of the frequency shift caused by amplitude fluctuations. -/
theorem amplitude_induced_frequency_variance (G d v : ℝ) (hG : 0 < G) (hd : 0 < d) (hv : 0 < v) :
    (2 * v * G) ^ 2 * d / (4 * G) = v ^ 2 * d * G := by
  field_simp
  ring

/-- For a positive phase variance slope k, the Lorentzian k/(Ω² + k²/4) at the offset Ω = k/2 takes half its value at the line centre Ω = 0. -/
theorem lorentzian_half_maximum_at_half_variance_slope (k : ℝ) (hk : 0 < k) (hne : 0 ^ 2 + k ^ 2 / 4 ≠ 0) :
    k / ((k / 2) ^ 2 + k ^ 2 / 4) = k / (0 ^ 2 + k ^ 2 / 4) / 2 := by
  ring

end FrequencyVarianceAndLorentzianHalfMaximum
